import Mathlib

/-!
# Electron current in a p-type layer with a linearly graded gap

Electrons cross a quasi-neutral p-type semiconductor layer from the junction edge (x = 0) to an ohmic contact (x = w). The gap narrows linearly by d·kT over the width w. Premises are Boltzmann statistics, low injection, a flat hole quasi-Fermi level, and uniform electron diffusivity D, acceptor density P and product of effective densities of states. ni2 is the squared intrinsic density at x = 0.

At position x, uu is the electron–hole density product divided by the local squared intrinsic density, and nn is the electron density. For uu a quadratic trial profile is assumed, falling from 1 + U at x = 0 to 1 at the contact. Separately, prof is the excess electron density at x for a steady current without recombination or generation, and j is that current density divided by the elementary charge, positive for electrons moving toward the contact.
-/

open Real

namespace ElectronCurrentInAPType

/-- For the quadratic trial profile, D times the electron density times the gradient of the logarithm of the normalized density product equals D times the local squared intrinsic density over P times the gradient of that normalized product. -/
theorem quasi_fermi_current_eq_gradient_of_density_product_ratio (x w D P ni2 d U uu nn : ℝ) (hx : 0 < x) (hw : 0 < w) (hD : 0 < D) (hP : 0 < P)
    (hni2 : 0 < ni2) (hd : 0 < d) (hU : 0 < U) (euu : uu = 1 + U * (1 - x / w) ^ 2)
    (enn : nn = ni2 * exp (d * x / w) / P * uu) :
    D * nn * deriv (fun x ↦ log (1 + U * (1 - x / w) ^ 2)) x = D * ni2 * exp (d * x / w) / P * deriv (fun x ↦ 1 + U * (1 - x / w) ^ 2) x := by
  subst enn euu
  have hder1 : HasDerivAt (fun x ↦ log (1 + U * (1 - x / w) ^ 2)) _ x :=
    ((((((hasDerivAt_id' _).div_const w).const_sub 1).fun_pow 2).const_mul U).const_add 1).log (by positivity)
  have hder2 : HasDerivAt (fun x ↦ 1 + U * (1 - x / w) ^ 2) _ x :=
    (((((hasDerivAt_id' _).div_const w).const_sub 1).fun_pow 2).const_mul U).const_add 1
  rw [hder1.deriv, hder2.deriv]
  field_simp

/-- For the same trial profile, D times the electron density times the gradient of the logarithm of the normalized density product equals the diffusion term, D times the electron density gradient, minus the drift term D·nn·d/w due to the gap grading. -/
theorem quasi_fermi_current_eq_diffusion_minus_grading_drift (x w D P ni2 d U uu nn : ℝ) (hx : 0 < x) (hw : 0 < w) (hD : 0 < D) (hP : 0 < P)
    (hni2 : 0 < ni2) (hd : 0 < d) (hU : 0 < U) (euu : uu = 1 + U * (1 - x / w) ^ 2)
    (enn : nn = ni2 * exp (d * x / w) / P * uu) :
    D * nn * deriv (fun x ↦ log (1 + U * (1 - x / w) ^ 2)) x = D * (deriv (fun x ↦ ni2 * exp (d * x / w) / P * (1 + U * (1 - x / w) ^ 2)) x - nn * d / w) := by
  subst enn euu
  have hder1 : HasDerivAt (fun x ↦ log (1 + U * (1 - x / w) ^ 2)) _ x :=
    ((((((hasDerivAt_id' _).div_const w).const_sub 1).fun_pow 2).const_mul U).const_add 1).log (by positivity)
  have hder2 : HasDerivAt (fun x ↦ ni2 * exp (d * x / w) / P * (1 + U * (1 - x / w) ^ 2)) _ x :=
    (((((hasDerivAt_id' _).const_mul d).div_const w).exp.const_mul ni2).div_const P).fun_mul ((((((hasDerivAt_id' _).div_const w).const_sub 1).fun_pow 2).const_mul U).const_add 1)
  rw [hder1.deriv, hder2.deriv]
  field_simp
  ring

/-- For the given excess electron density profile, the drift flux due to the gap grading and the diffusion flux add up to j. -/
theorem excess_density_profile_satisfies_drift_diffusion_balance (x w D d j prof : ℝ) (hx : 0 < x) (hw : 0 < w) (hD : 0 < D) (hd : 0 < d) (hj : 0 < j)
    (eprof : prof = j * w / (D * d) * (1 - exp ((-d) * (1 - x / w)))) :
    D * d / w * prof - D * deriv (fun x ↦ j * w / (D * d) * (1 - exp ((-d) * (1 - x / w)))) x = j := by
  subst eprof
  have hder : HasDerivAt (fun x ↦ j * w / (D * d) * (1 - exp ((-d) * (1 - x / w)))) _ x :=
    (((((hasDerivAt_id' _).div_const w).const_sub 1).const_mul (-d)).exp.const_sub 1).const_mul (j * w / (D * d))
  rw [hder.deriv]
  field_simp
  ring

end ElectronCurrentInAPType
